import Mathlib

/-!
# Solubility of a metal in solid silicon along the liquidus

A silicon crystal with a little dissolved metal M, such as copper, coexists with an ideal melt of silicon and M at a temperature T below the melting point T_m of silicon. In the crystal, M obeys Henry's law. L is the molar enthalpy of melting of silicon and H the molar enthalpy of transfer of M from its pure liquid to the dilute crystal; both are positive and constant. With the gas constant R, z = 1/T − 1/T_m, a = L/R, b = H/R, u = a·z and r = H/L.

The distribution coefficient w is the mole fraction of M in the crystal divided by that in the melt; k_m is its value at T_m. The mole fraction of M in the melt is called xlz if the effect of dissolved M on the chemical potential of silicon in the crystal is neglected, and xlf if it is included.
-/

open Real

namespace SolubilityOfAMetalInSolid

/-- The solubility of M in the crystal, divided by k_m, is exp(−r·u)·(1 − exp(−u)). Its derivative with respect to u is exp(−r·u)·((1 + r)·exp(−u) − r). -/
theorem deriv_solubility_wrt_u (u r : ℝ) (hu : 0 < u) (hr : 0 < r) :
    deriv (fun u ↦ exp ((-r) * u) * (1 - exp (-u))) u = exp ((-r) * u) * ((1 + r) * exp (-u) - r) := by
  have hder : HasDerivAt (fun u ↦ exp ((-r) * u) * (1 - exp (-u))) _ u :=
    ((hasDerivAt_id' _).const_mul (-r)).exp.fun_mul ((hasDerivAt_id' _).fun_neg.exp.const_sub 1)
  rw [hder.deriv]
  ring

/-- Along the liquidus, the derivative of the logarithm of the solubility with respect to z is −Q/(R·xlz). Here Q = xlz·H − (1 − xlz)·L is the heat absorbed when one mole of melt passes into a large amount of crystal. -/
theorem deriv_log_solubility_eq_neg_heat_div_melt_fraction (z a b xlz : ℝ) (hz : 0 < z) (ha : 0 < a) (hb : 0 < b) (hne : xlz ≠ 0)
    (exlz : xlz = 1 - exp ((-a) * z)) :
    deriv (fun z ↦ (-b) * z + log (1 - exp ((-a) * z))) z = (-(xlz * b - (1 - xlz) * a)) / xlz := by
  subst exlz
  have hder : HasDerivAt (fun z ↦ (-b) * z + log (1 - exp ((-a) * z))) _ z :=
    ((hasDerivAt_id' _).const_mul (-b)).fun_add ((((hasDerivAt_id' _).const_mul (-a)).exp.const_sub 1).log (by positivity))
  rw [hder.deriv]
  grind

/-- The melt composition xlf = (1 − exp(−u))/(1 − w·exp(−u)) satisfies the equilibrium condition for silicon, in which the crystal contains the mole fraction w·xlf of M. -/
theorem melt_fraction_satisfies_silicon_equilibrium (u w xlf : ℝ) (hu : 0 < u) (hw : 0 < w) (hne : 1 - w * exp (-u) ≠ 0)
    (exlf : xlf = (1 - exp (-u)) / (1 - w * exp (-u))) :
    1 - xlf = (1 - w * xlf) * exp (-u) := by
  subst exlf
  grind

end SolubilityOfAMetalInSolid
